import Mathlib

/-!
# Isotope dilution of copper: mole fractions versus mass fractions

Sample copper from a wafer is fully mixed in a droplet with a spike enriched in ⁶⁵Cu. There is no other copper, and later losses remove the same fraction of both isotopes. As and Bs are the mole fractions of ⁶³Cu and ⁶⁵Cu in the spike, Ax and Bx those in the sample; r is the measured atom ratio ⁶³Cu/⁶⁵Cu. Nsp is the number of spike copper atoms, and fr the number of sample copper atoms per spike copper atom. The atomic masses of ⁶³Cu and ⁶⁵Cu are ma and mb, and p stands for ma/mb. Mss and Mxs are the mean atomic masses of spike and sample copper, so As·ma/Mss, Bs·mb/Mss, Ax·ma/Mxs and Bx·mb/Mxs are mass fractions. The last two theorems concern the mistake of equating r with the droplet's ⁶³Cu/⁶⁵Cu ratio by mass.
-/

open Real

namespace IsotopeDilutionOfCopperMoleFractions

/-- If fr is given by the isotope dilution equation, fr = (As − r·Bs)/(r·Bx − Ax), then a mixture of Nsp spike atoms and Nsp·fr sample atoms has the ⁶³Cu/⁶⁵Cu atom ratio r, provided the denominators are nonzero. -/
theorem isotope_dilution_equation_reproduces_measured_ratio (r As Bs Ax Bx Nsp fr : ℝ) (hr : 0 < r) (hAs : 0 < As) (hBs : 0 < Bs) (hAx : 0 < Ax)
    (hBx : 0 < Bx) (hNsp : 0 < Nsp) (hne : r * Bx - Ax ≠ 0)
    (hne1 : Nsp * Bs + Nsp * fr * Bx ≠ 0) (efr : fr = (As - r * Bs) / (r * Bx - Ax)) :
    (Nsp * As + Nsp * fr * Ax) / (Nsp * Bs + Nsp * fr * Bx) = r := by
  subst efr
  grind

/-- For nonzero denominators, the isotope dilution quotient wrongly formed from mass fractions and the atom ratio r equals Mxs/Mss times the mole-fraction quotient with r replaced by r·mb/ma. -/
theorem mass_fraction_formula_rescales_measured_ratio (r As Bs Ax Bx ma mb Mss Mxs : ℝ) (hr : 0 < r) (hAs : 0 < As) (hBs : 0 < Bs)
    (hAx : 0 < Ax) (hBx : 0 < Bx) (hma : 0 < ma) (hmb : 0 < mb)
    (hne : r * Bx * mb / Mxs - Ax * ma / Mxs ≠ 0) (hne1 : r * mb / ma * Bx - Ax ≠ 0)
    (eMss : Mss = As * ma + Bs * mb) (eMxs : Mxs = Ax * ma + Bx * mb) :
    (As * ma / Mss - r * Bs * mb / Mss) / (r * Bx * mb / Mxs - Ax * ma / Mxs) = Mxs / Mss * ((As - r * mb / ma * Bs) / (r * mb / ma * Bx - Ax)) := by
  subst eMxs eMss
  field_simp

/-- Subtracting (r·Bs − As)·(p·Ax − r·Bx), the denominator of the relative error caused by using mass fractions, from p·r·(Ax·Bs − As·Bx) leaves r·Bx·(r·Bs − As) + p·As·(Ax − r·Bx). -/
theorem identity_for_relative_error_denominator (r As Bs Ax Bx p : ℝ) (hr : 0 < r) (hAs : 0 < As) (hBs : 0 < Bs) (hAx : 0 < Ax)
    (hBx : 0 < Bx) (hp : 0 < p) :
    p * r * (Ax * Bs - As * Bx) - (r * Bs - As) * (p * Ax - r * Bx) = r * Bx * (r * Bs - As) + p * As * (Ax - r * Bx) := by
  ring

end IsotopeDilutionOfCopperMoleFractions
